import Mathlib

/-!
# Zeros and reciprocals of Green's functions with two or three poles

A diagonal electronic Green's function in a finite basis is a sum of terms weight/(frequency − pole), with positive weights adding up to one. In the two numerical examples, w is a real, dimensionless frequency; one example deliberately allows a negative weight.

Stretched H₂ is modelled by two orthonormal orbitals, one per atom, with zero on-site energy, hopping energy ts > 0 (matrix element −ts) and on-site repulsion Us > 0; ħ = 1. Om is the energy √(4ts² + Us²/4). The ground-state Green's function of the spin-up σg orbital has a removal pole p1 = Us/2 + ts − Om with weight a1 = (1 + 2ts/Om)/2, and an addition pole p2 = Us/2 + ts + Om with weight a2 = (1 − 2ts/Om)/2. These expressions are taken as premises. Since a1 + a2 = 1, this function's zero lies at a1·p2 + a2·p1.
-/

open Real

namespace ZerosAndReciprocalsOfGreenS

/-- For w > 0 with w ≠ 1, the Green's function with weights 1/4, 1/2, 1/4 at the poles −1, 0, 1 equals (w² − 1/2)/(w(w² − 1)). -/
theorem symmetric_three_pole_sum_as_single_fraction (w : ℝ) (hw : 0 < w) (hne : w - 1 ≠ 0) (hne1 : w * (w ^ 2 - 1) ≠ 0) :
    1 / 4 / (w + 1) + 1 / 2 / w + 1 / 4 / (w - 1) = (w ^ 2 - 1 / 2) / (w * (w ^ 2 - 1)) := by
  grind

/-- In the H₂ model, the combination a1·p2 + a2·p1, which gives the position of the zero of the σg Green's function, equals Us/2 + 3ts. -/
theorem h2_sigma_g_zero_position (ts Us Om a1 a2 p1 p2 : ℝ) (hts : 0 < ts) (hUs : 0 < Us)
    (eOm : Om = √(4 * ts ^ 2 + Us ^ 2 / 4)) (ea1 : a1 = (1 + 2 * ts / Om) / 2)
    (ea2 : a2 = (1 - 2 * ts / Om) / 2) (ep1 : p1 = Us / 2 + ts - Om)
    (ep2 : p2 = Us / 2 + ts + Om) :
    a1 * p2 + a2 * p1 = Us / 2 + 3 * ts := by
  subst ep2 ep1 ea2 ea1 eOm
  field_simp
  ring

/-- For w > 0 with w ≠ 1 and w ≠ 2, the function with weight 2 at the pole 0 and weight −1 at the pole 1 has the reciprocal w + 1 + 2/(w − 2). -/
theorem reciprocal_of_two_pole_sum_with_negative_weight (w : ℝ) (hw : 0 < w) (hne : 2 / w - 1 / (w - 1) ≠ 0) (hne1 : w - 1 ≠ 0)
    (hne2 : w - 2 ≠ 0) :
    1 / (2 / w - 1 / (w - 1)) = w + 1 + 2 / (w - 2) := by
  grind

end ZerosAndReciprocalsOfGreenS
